import Mathlib

/-!
# Ginzburg–Landau free energy of a vortex lattice near the upper critical field

An infinite, homogeneous, isotropic Ginzburg–Landau superconductor at fixed temperature holds a Bravais lattice of straight, unpinned vortices, with one flux quantum per cell. The mean induction B lies just below the upper critical field Bc2, and b = B/Bc2.

In the theorems, ep is ε = 1 − b, and k is the Ginzburg–Landau parameter κ (physically κ > 1/√2). The symbol bb is the Abrikosov parameter β = ⟨|ψ|⁴⟩/⟨|ψ|²⟩², which depends on the cell shape; ψ is the order parameter, of modulus 1 in the field-free superconductor, and ⟨…⟩ is the cell average. Qs is Q = 1 + (2κ² − 1)β.

The starting point is the Helmholtz free energy density in units of Bc2²/(2μ₀), minimised over the local field. Through order ε² it is F = b² − εω̄/κ² + Qω̄²/(4κ⁴), where ω̄ = ⟨|ψ|²⟩.
-/

open Real

namespace GinzburgLandauFreeEnergyOfA

/-- For positive ε, κ and β and nonzero Q, the terms −εω̄/κ² + Qω̄²/(4κ⁴) of the reduced free energy density equal −ε²/Q when the mean squared order parameter is ω̄ = 2κ²ε/Q. -/
theorem free_energy_terms_at_equilibrium_amplitude (ep k bb Qs : ℝ) (hep : 0 < ep) (hk : 0 < k) (hbb : 0 < bb) (hne : Qs ≠ 0)
    (eQs : Qs = 1 + (2 * k ^ 2 - 1) * bb) :
    (-ep) * (2 * k ^ 2 * ep / Qs) / k ^ 2 + (1 + (2 * k ^ 2 - 1) * bb) * (2 * k ^ 2 * ep / Qs) ^ 2 / (4 * k ^ 4) = (-ep ^ 2) / Qs := by
  subst eQs
  field_simp
  ring

/-- For positive ε, κ and β and nonzero Q, the derivative of the free energy term −ε²/[1 + (2κ² − 1)β] with respect to the Abrikosov parameter β, at fixed ε and κ, is ε²(2κ² − 1)/Q². -/
theorem free_energy_derivative_wrt_abrikosov_parameter (ep k bb Qs : ℝ) (hep : 0 < ep) (hk : 0 < k) (hbb : 0 < bb)
    (hne : 1 + (2 * k ^ 2 - 1) * bb ≠ 0) (hne1 : Qs ^ 2 ≠ 0)
    (eQs : Qs = 1 + (2 * k ^ 2 - 1) * bb) :
    deriv (fun bb ↦ (-ep ^ 2) / (1 + (2 * k ^ 2 - 1) * bb)) bb = ep ^ 2 * (2 * k ^ 2 - 1) / Qs ^ 2 := by
  subst eQs
  have hder : HasDerivAt (fun bb ↦ (-ep ^ 2) / (1 + (2 * k ^ 2 - 1) * bb)) _ bb :=
    (hasDerivAt_const _ (-ep ^ 2)).fun_div (((hasDerivAt_id' _).const_mul (2 * k ^ 2 - 1)).const_add 1) hne
  rw [hder.deriv]
  ring

end GinzburgLandauFreeEnergyOfA
